import Mathlib

/-!
# Elastic energy and piezoelectric charge of a biaxially strained c-plane wurtzite film

A laterally uniform wurtzite film lies coherently on a thick, relaxed c-plane substrate. Its top surface is traction-free, strains are small, the response is linear and the electric field is zero. Axis 3 is along c; tensile strain is positive.

The in-plane strain ε₁₁ = ε₂₂ is ep (t in the last theorem), and z is the strain ε₃₃. C11, C12, C13, C33 are stiffnesses at fixed field, assumed positive. The stress σ₃₃ = 2·C13·ep + C33·z vanishes in the film, giving z = −2·C13·ep/C33.

P₃ is the polarisation along c, as dipole moment per current volume, and Ps is its spontaneous value in the free film. The constants e31 and e33 are the derivatives of P₃ with respect to ε₁₁ and ε₃₃. At in-plane strain t, the piezoelectric polarisation is P_pz = 2·t·(e31 − e33·C13/C33), and the c-face area changes by the factor (1 + t)².
-/

open Real

namespace ElasticEnergyAndPiezoelectricChargeOf

/-- At fixed in-plane strain ep, the derivative of the elastic energy per volume, (C11 + C12)·ep² + 2·C13·ep·z + C33·z²/2, with respect to the strain z along c is 2·C13·ep + C33·z, the stress σ₃₃. -/
theorem elastic_energy_deriv_axial_strain_eq_axial_stress (ep z C11 C12 C13 C33 : ℝ) (hC11 : 0 < C11) (hC12 : 0 < C12) (hC13 : 0 < C13)
    (hC33 : 0 < C33) :
    deriv (fun z ↦ (C11 + C12) * ep ^ 2 + 2 * C13 * ep * z + C33 * z ^ 2 / 2) z = 2 * C13 * ep + C33 * z := by
  have hder : HasDerivAt (fun z ↦ (C11 + C12) * ep ^ 2 + 2 * C13 * ep * z + C33 * z ^ 2 / 2) _ z :=
    (((hasDerivAt_id' _).const_mul (2 * C13 * ep)).const_add ((C11 + C12) * ep ^ 2)).fun_add ((((hasDerivAt_id' _).fun_pow 2).const_mul C33).div_const 2)
  rw [hder.deriv]
  ring

/-- At the strain z = −2·C13·ep/C33 along c, for which σ₃₃ vanishes, the elastic energy per volume equals (C11 + C12 − 2·C13²/C33)·ep². -/
theorem elastic_energy_at_zero_axial_stress (ep C11 C12 C13 C33 : ℝ) (hC11 : 0 < C11) (hC12 : 0 < C12) (hC13 : 0 < C13)
    (hC33 : 0 < C33) :
    (C11 + C12) * ep ^ 2 + 2 * C13 * ep * ((-2) * C13 * ep / C33) + C33 * ((-2) * C13 * ep / C33) ^ 2 / 2 = (C11 + C12 - 2 * C13 ^ 2 / C33) * ep ^ 2 := by
  field_simp
  ring

/-- The derivative of the polarisation charge per original face area, (Ps + P_pz)·(1 + t)², with respect to the in-plane strain t at t = 0 is 2·(e31 + Ps) − 2·e33·C13/C33. -/
theorem charge_per_original_area_deriv_at_zero_strain (e31 e33 Ps C13 C33 : ℝ) (hC13 : 0 < C13) (hC33 : 0 < C33) :
    deriv (fun t ↦ (Ps + 2 * t * (e31 - e33 * C13 / C33)) * (1 + t) ^ 2) 0 = 2 * (e31 + Ps) - 2 * e33 * C13 / C33 := by
  have hder : HasDerivAt (fun t ↦ (Ps + 2 * t * (e31 - e33 * C13 / C33)) * (1 + t) ^ 2) _ 0 :=
    ((((hasDerivAt_id' _).const_mul 2).mul_const (e31 - e33 * C13 / C33)).const_add Ps).fun_mul (((hasDerivAt_id' _).const_add 1).fun_pow 2)
  rw [hder.deriv]
  ring

end ElasticEnergyAndPiezoelectricChargeOf
